import Mathlib

/-!
# Normal strain ratio and biaxial modulus of a cubic film on (001) and (111)

A linearly elastic cubic film, with normal z along [001] or [111], has equibiaxial in-plane strain e and zero normal stress; tension is positive. A11, A12, A44 are its elastic constants C₁₁, C₁₂, C₄₄, assumed positive, and Bs = C₁₁ + 2C₁₂ is three times its bulk modulus.

The following consequences of Hooke's law are taken as premises. The normal stress is Bs·e + L(ε_zz − e) = 0, with L = C₁₁ on (001) and L = (Bs + 4C₄₄)/3 on (111), so the normal strain is ε_zz = −D·e with D = Bs/L − 1. Since tr σ = Bs·tr ε, the in-plane stress is M·e, with biaxial modulus M = Bs(2 − D)/2.

D001 and D111 denote the closed forms of D = −ε_zz/e on (001) and (111), and M111 that of M on (111). The theorems check the algebra leading to D001 and M111.
-/

open Real

namespace NormalStrainRatioAndBiaxialModulus

/-- For a (001) film, the expression Bs/A11 − 1 for the ratio −ε_zz/e equals D001 = 2·A12/A11. -/
theorem normal_strain_ratio_001_closed_form (A11 A12 Bs D001 : ℝ) (hA11 : 0 < A11) (hA12 : 0 < A12) (eBs : Bs = A11 + 2 * A12)
    (eD001 : D001 = 2 * A12 / A11) :
    Bs / A11 - 1 = D001 := by
  subst eD001 eBs
  field_simp
  ring

/-- For a (111) film with D111 = (2·A11 + 4·A12 − 4·A44)/(A11 + 2·A12 + 4·A44), the expression Bs·(2 − D111)/2 for the biaxial modulus equals M111 = 6·Bs·A44/(Bs + 4·A44). -/
theorem biaxial_modulus_111_closed_form (A11 A12 A44 Bs D111 M111 : ℝ) (hA11 : 0 < A11) (hA12 : 0 < A12) (hA44 : 0 < A44)
    (eBs : Bs = A11 + 2 * A12)
    (eD111 : D111 = (2 * A11 + 4 * A12 - 4 * A44) / (A11 + 2 * A12 + 4 * A44))
    (eM111 : M111 = 6 * Bs * A44 / (Bs + 4 * A44)) :
    Bs * (2 - D111) / 2 = M111 := by
  subst eM111 eD111 eBs
  field_simp
  ring

end NormalStrainRatioAndBiaxialModulus
